import Mathlib

/-!
# Van Vleck moments and the Lowe–Norberg defect for three dipolar-coupled spins 1/2

Three like spins 1/2 in a high field interact through the secular dipolar Hamiltonian H = Σ_{j<k} b_jk (I_jz I_kz − I_j·I_k/3). The couplings b12, b13, b23 are angular frequencies. With s_j = Σ_k b_jk², q_j = Σ_k b_jk⁴ and ⟨…⟩ the average over sites, the high-temperature moments of the resonance line are taken as given: M₂ = ⟨s⟩/4 and 16M₄ = 3⟨s²⟩ − 2⟨q⟩ − Df. The defect Df is (1/9) Σ b_jk² (b_jl − b_kl)², summed over ordered triples of distinct spins; Df/16 is the fourth moment of the Lowe–Norberg product of cosines minus the true one. The vertex products p1, p2, p3 multiply the two couplings meeting at spin 1, 2, 3; d1, d2, d3 are their deviations from their mean. When all three couplings are equal, as in a rapidly rotating methyl group, bb is their common value.
-/

open Real

namespace VanVleckMomentsAndTheLowe

/-- For three spins, the defect Df equals 2/3 of the sum of the squared deviations of the three vertex products from their mean. -/
theorem defect_eq_two_thirds_sum_sq_vertex_deviations (b12 b13 b23 Df p1 p2 p3 d1 d2 d3 : ℝ)
    (eDf : Df = 2 * (b12 ^ 2 * (b13 - b23) ^ 2 + b13 ^ 2 * (b12 - b23) ^ 2 + b23 ^ 2 * (b12 - b13) ^ 2) / 9)
    (ep1 : p1 = b12 * b13) (ep2 : p2 = b12 * b23) (ep3 : p3 = b13 * b23)
    (ed1 : d1 = p1 - (p1 + p2 + p3) / 3) (ed2 : d2 = p2 - (p1 + p2 + p3) / 3)
    (ed3 : d3 = p3 - (p1 + p2 + p3) / 3) :
    Df = 2 / 3 * (d1 ^ 2 + d2 ^ 2 + d3 ^ 2) := by
  subst ed3 ed2 ed1 ep3 ep2 ep1 eDf
  ring

/-- For three spins with all couplings equal to bb, the second-moment expression ⟨s⟩/4 equals bb²/2. -/
theorem second_moment_of_equal_coupling_triangle (bb : ℝ) :
    (bb ^ 2 + bb ^ 2 + (bb ^ 2 + bb ^ 2) + (bb ^ 2 + bb ^ 2)) / 3 / 4 = bb ^ 2 / 2 := by
  ring

/-- For three spins with all couplings equal to bb, Van Vleck's fourth-moment expression (3⟨s²⟩ − 2⟨q⟩ − Df)/16, with the defect written out in the couplings, equals bb⁴/2. -/
theorem fourth_moment_of_equal_coupling_triangle (bb : ℝ) :
    (3 * (((bb ^ 2 + bb ^ 2) ^ 2 + (bb ^ 2 + bb ^ 2) ^ 2 + (bb ^ 2 + bb ^ 2) ^ 2) / 3) - 2 * ((bb ^ 4 + bb ^ 4 + (bb ^ 4 + bb ^ 4) + (bb ^ 4 + bb ^ 4)) / 3)) / 16 - 2 * (bb ^ 2 * (bb - bb) ^ 2 + bb ^ 2 * (bb - bb) ^ 2 + bb ^ 2 * (bb - bb) ^ 2) / 9 / 16 = bb ^ 4 / 2 := by
  ring

end VanVleckMomentsAndTheLowe
